import Mathlib

/-!
# Scale optimisation of a two-electron trial function with a point or finite nucleus

Two nonrelativistic electrons move around a fixed nucleus of charge Zs, in atomic units. T is the kinetic energy and V the Coulomb potential energy for a point nucleus, including electron repulsion. For a trial function ψ, Ns = ⟨ψ|ψ⟩, Ms = ⟨ψ|T|ψ⟩ and Ls = −⟨ψ|V|ψ⟩, all positive. Multiplying the coordinates in ψ by k > 0 gives mean kinetic energy k²·Ms/Ns and mean Coulomb energy −k·Ls/Ns.

Spreading the nuclear charge uniformly over a sphere of radius Rs adds Zs·(1/r − 3/(2Rs) + r²/(2Rs³)) to the potential energy of an electron at distance r < Rs from the centre, and nothing outside. To order Rs², this adds Cs·k³ to the energy, where Cs = (2π/5)·Zs·Rs²·n(0) > 0 and n(0) is the electron density of the unscaled ψ at the origin, normalised to two electrons. The theorems take these expressions as given.
-/

open Real

namespace ScaleOptimisationOfATwoElectron

/-- For a point nucleus, the derivative of the energy (k²·Ms − k·Ls)/Ns with respect to the scale factor k vanishes at k₀ = Ls/(2Ms). -/
theorem point_nucleus_energy_stationary_at_optimal_scale (Ms Ls Ns : ℝ) (hMs : 0 < Ms) (hLs : 0 < Ls) (hNs : 0 < Ns) :
    deriv (fun k ↦ (k ^ 2 * Ms - k * Ls) / Ns) (Ls / (2 * Ms)) = 0 := by
  have hder : HasDerivAt (fun k ↦ (k ^ 2 * Ms - k * Ls) / Ns) _ (Ls / (2 * Ms)) :=
    ((((hasDerivAt_id' _).fun_pow 2).mul_const Ms).fun_sub ((hasDerivAt_id' _).mul_const Ls)).div_const Ns
  rw [hder.deriv]
  grind

/-- At k₀ = Ls/(2Ms), the point-nucleus energy is E₀ = −Ls²/(4·Ms·Ns). -/
theorem point_nucleus_energy_at_optimal_scale (Ms Ls Ns : ℝ) (hMs : 0 < Ms) (hLs : 0 < Ls) (hNs : 0 < Ns) :
    ((Ls / (2 * Ms)) ^ 2 * Ms - Ls / (2 * Ms) * Ls) / Ns = (-Ls ^ 2) / (4 * Ms * Ns) := by
  field_simp
  ring

/-- At k₀ = Ls/(2Ms), the mean kinetic energy is Ls²/(4·Ms·Ns), which is |E₀|. -/
theorem kinetic_energy_at_optimal_scale (Ms Ls Ns : ℝ) (hMs : 0 < Ms) (hLs : 0 < Ls) (hNs : 0 < Ns) :
    (Ls / (2 * Ms)) ^ 2 * Ms / Ns = Ls ^ 2 / (4 * Ms * Ns) := by
  field_simp
  ring

/-- At k₀ = Ls/(2Ms), the mean Coulomb energy for a point nucleus is −2·Ls²/(4·Ms·Ns), which is −2|E₀|. -/
theorem coulomb_energy_at_optimal_scale (Ms Ls Ns : ℝ) (hMs : 0 < Ms) (hLs : 0 < Ls) (hNs : 0 < Ns) :
    (-(Ls / (2 * Ms))) * Ls / Ns = (-2) * Ls ^ 2 / (4 * Ms * Ns) := by
  ring

/-- The correction to an electron's potential energy inside a uniformly charged spherical nucleus factorises as Zs·(Rs − r)²·(2Rs + r)/(2Rs³·r). -/
theorem uniform_sphere_potential_correction_factorised (r Rs Zs : ℝ) (hr : 0 < r) (hRs : 0 < Rs) (hZs : 0 < Zs) :
    Zs * (1 / r - 3 / (2 * Rs) + r ^ 2 / (2 * Rs ^ 3)) = Zs * (Rs - r) ^ 2 * (2 * Rs + r) / (2 * Rs ^ 3 * r) := by
  field_simp
  ring

/-- For the energy E(k) = (k²·Ms − k·Ls)/Ns + Cs·k³, the quantity k·dE/dk equals twice the mean kinetic energy, plus the mean Coulomb energy for a point nucleus, plus three times the finite-size term Cs·k³. -/
theorem scale_derivative_of_energy_with_finite_size_term (k Ms Ls Ns Cs : ℝ) (hk : 0 < k) (hMs : 0 < Ms) (hLs : 0 < Ls) (hNs : 0 < Ns)
    (hCs : 0 < Cs) :
    k * deriv (fun k ↦ (k ^ 2 * Ms - k * Ls) / Ns + Cs * k ^ 3) k = 2 * k ^ 2 * Ms / Ns - k * Ls / Ns + 3 * Cs * k ^ 3 := by
  have hder : HasDerivAt (fun k ↦ (k ^ 2 * Ms - k * Ls) / Ns + Cs * k ^ 3) _ k :=
    (((((hasDerivAt_id' _).fun_pow 2).mul_const Ms).fun_sub ((hasDerivAt_id' _).mul_const Ls)).div_const Ns).fun_add (((hasDerivAt_id' _).fun_pow 3).const_mul Cs)
  rw [hder.deriv]
  ring

end ScaleOptimisationOfATwoElectron
